import Mathlib

/-!
# Trap filling and photocurrent voltage shifts in an aluminium-implanted oxide

Electrons injected into an oxide (thickness ll, permittivity ε) between a gate and silicon fill fixed, initially empty, single-electron traps, Nn per area, with one capture cross-section ss. There is no emission, and all traps see the same fluence pp (injected electrons per area). The trapped density is nP = Nn(1−exp(−ss·pp)).

The gate-voltage changes aa and bb restore the photocurrent from the silicon and from the gate, respectively. With ideal electrodes and photocurrents set by the interface fields, the mean trap depth from the gate is ll·aa/(aa−bb). The difference aa−bb equals q·nP·ll/ε (q is the elementary charge) and saturates at D∞ = q·Nn·ll/ε.

The differences measured at fluences P₁, 2P₁, 4P₁ are d1, d2, d3, and yy = exp(−ss·P₁). The model gives d2 = d1(1+yy) and D∞ = d1/(1−yy), and predicts d2(1+yy²) for d3.
-/

open Real

namespace TrapFillingAndPhotocurrentVoltageShifts

/-- For the exponential filling law, the derivative of the trapped density with respect to fluence equals the cross-section times the density of empty traps, ss·(Nn − nP). -/
theorem filling_law_satisfies_capture_rate_equation (Nn ss pp nP : ℝ) (hNn : 0 < Nn) (hss : 0 < ss) (hpp : 0 < pp)
    (enP : nP = Nn * (1 - exp ((-ss) * pp))) :
    deriv (fun pp ↦ Nn * (1 - exp ((-ss) * pp))) pp = ss * (Nn - nP) := by
  subst enP
  have hder : HasDerivAt (fun pp ↦ Nn * (1 - exp ((-ss) * pp))) _ pp :=
    (((hasDerivAt_id' _).const_mul (-ss)).exp.const_sub 1).const_mul Nn
  rw [hder.deriv]
  ring

/-- At zero fluence, the filling law gives a density of empty traps equal to the total trap density Nn. -/
theorem all_traps_empty_at_zero_fluence (Nn ss : ℝ) (hNn : 0 < Nn) (hss : 0 < ss) :
    Nn - Nn * (1 - exp ((-ss) * 0)) = Nn := by
  norm_num

/-- Let the saturation voltage difference be inferred from the first two readings as D∞ = d1/(1 − (d2/d1 − 1)). At d2 = d1(1 + yy) with yy ≠ 1, its derivative with respect to d2 at fixed d1, divided by D∞, is 1/(d1(1 − yy)). -/
theorem relative_sensitivity_of_saturation_voltage_to_second_reading (d1 yy : ℝ) (hd1 : 0 < d1) (hyy : 0 < yy) (hne : d1 / (1 - (d1 * (1 + yy) / d1 - 1)) ≠ 0)
    (hne1 : 1 - (d1 * (1 + yy) / d1 - 1) ≠ 0) (hne2 : d1 * (1 - yy) ≠ 0) :
    deriv (fun d2 ↦ d1 / (1 - (d2 / d1 - 1))) (d1 * (1 + yy)) / (d1 / (1 - (d1 * (1 + yy) / d1 - 1))) = 1 / (d1 * (1 - yy)) := by
  have hder : HasDerivAt (fun d2 ↦ d1 / (1 - (d2 / d1 - 1))) _ (d1 * (1 + yy)) :=
    (hasDerivAt_const _ d1).fun_div ((((hasDerivAt_id' _).div_const d1).sub_const 1).const_sub 1) (by positivity)
  rw [hder.deriv]
  field_simp
  ring

/-- The derivative of the inferred mean trap depth ll·aa/(aa − bb) with respect to the voltage shift aa for the photocurrent from the silicon, at fixed bb, is −ll·bb/(aa − bb)². -/
theorem mean_depth_derivative_wrt_silicon_photocurrent_shift (ll aa bb : ℝ) (hll : 0 < ll) (haa : 0 < aa) (hne : aa - bb ≠ 0)
    (hne1 : (aa - bb) ^ 2 ≠ 0) :
    deriv (fun aa ↦ ll * aa / (aa - bb)) aa = (-ll) * bb / (aa - bb) ^ 2 := by
  have hder : HasDerivAt (fun aa ↦ ll * aa / (aa - bb)) _ aa :=
    ((hasDerivAt_id' _).const_mul ll).fun_div ((hasDerivAt_id' _).sub_const bb) hne
  rw [hder.deriv]
  ring

/-- The derivative of the inferred mean trap depth ll·aa/(aa − bb) with respect to the voltage shift bb for the photocurrent from the gate, at fixed aa, is ll·aa/(aa − bb)². -/
theorem mean_depth_derivative_wrt_gate_photocurrent_shift (ll aa bb : ℝ) (hll : 0 < ll) (haa : 0 < aa) (hne : aa - bb ≠ 0)
    (hne1 : (aa - bb) ^ 2 ≠ 0) :
    deriv (fun bb ↦ ll * aa / (aa - bb)) bb = ll * aa / (aa - bb) ^ 2 := by
  have hder : HasDerivAt (fun bb ↦ ll * aa / (aa - bb)) _ bb :=
    (hasDerivAt_const _ (ll * aa)).fun_div ((hasDerivAt_id' _).const_sub aa) hne
  rw [hder.deriv]
  ring

/-- The residual of the third reading against its prediction from the first two is d3 − d2(1 + (d2/d1 − 1)²). At d2 = d1(1 + yy), its derivative with respect to d2, at fixed d1 and d3, is −(1 + 2yy + 3yy²). -/
theorem third_reading_residual_derivative_wrt_second_reading (d1 d3 yy : ℝ) (hd1 : 0 < d1) (hd3 : 0 < d3) (hyy : 0 < yy) :
    deriv (fun d2 ↦ d3 - d2 * (1 + (d2 / d1 - 1) ^ 2)) (d1 * (1 + yy)) = -(1 + 2 * yy + 3 * yy ^ 2) := by
  have hder : HasDerivAt (fun d2 ↦ d3 - d2 * (1 + (d2 / d1 - 1) ^ 2)) _ (d1 * (1 + yy)) :=
    ((hasDerivAt_id' _).fun_mul (((((hasDerivAt_id' _).div_const d1).sub_const 1).fun_pow 2).const_add 1)).const_sub d3
  rw [hder.deriv]
  field_simp
  ring

end TrapFillingAndPhotocurrentVoltageShifts
